import Mathlib

/-!
# Fluorine etching of a lanthanum-doped oxide through a growing residue

Fluorine atoms etch a flat, uniform oxide of a tetravalent metal, in which a fraction y of the metal atoms is trivalent lanthanum. The tetravalent metal leaves as gas; lanthanum stays as a porous LaF₃ layer of thickness f·x, where x is the consumed depth (in the last theorem, the whole deposit thickness). Fluorine crosses this layer in steady diffusion, without loss, with constant effective diffusivity D. At the front it reacts irreversibly, at k times the gas density there.

n is the constant fluorine-atom density at the layer's outer surface, J the fluorine-atom flux towards the deposit per total area, s the mean number of fluorine atoms used per metal atom, and M the number of metal atoms per deposit volume. v = k·n/(s·M) is the initial etch rate, xc = 2·D/(f·k) the crossover depth, and m the number of equal etching stages.
-/

open Real

namespace FluorineEtchingOfALanthanumDoped

/-- With four fluorine atoms for each tetravalent metal atom and three for each lanthanum atom, the mean number per metal atom is 4 − y. -/
theorem mean_fluorine_atoms_per_metal_atom (y : ℝ) (hy : 0 < y) :
    4 * (1 - y) + 3 * y = 4 - y := by
  ring

/-- For the flux J = n/(1/k + f·x/D), the linear density profile gives a density at the front at which the reaction takes up exactly J. -/
theorem reaction_uptake_eq_diffusive_flux (x k D f n J : ℝ) (hx : 0 < x) (hk : 0 < k) (hD : 0 < D) (hf : 0 < f) (hn : 0 < n)
    (eJ : J = n / (1 / k + f * x / D)) :
    k * (n - n / (1 / k + f * x / D) * (f * x) / D) = J := by
  subst eJ
  field_simp
  ring

/-- At the consumed depth xc, the etch rate, which is the flux divided by s·M, is one third of the initial rate v. -/
theorem etch_rate_at_crossover_depth (k D f n s M v xc : ℝ) (hk : 0 < k) (hD : 0 < D) (hf : 0 < f) (hn : 0 < n) (hs : 0 < s)
    (hM : 0 < M) (ev : v = k * n / (s * M)) (exc : xc = 2 * D / (f * k)) :
    n / (1 / k + f * xc / D) / (s * M) = v / 3 := by
  subst exc ev
  field_simp
  ring

/-- The etching times of m equal stages, each of depth x/m and starting without residue, add up to x/v + x²/(m·v·xc). -/
theorem total_etching_time_in_equal_stages (x k D f n s M m v xc : ℝ) (hx : 0 < x) (hk : 0 < k) (hD : 0 < D) (hf : 0 < f)
    (hn : 0 < n) (hs : 0 < s) (hM : 0 < M) (hm : 0 < m) (ev : v = k * n / (s * M))
    (exc : xc = 2 * D / (f * k)) :
    m * (x / m / (k * n / (s * M)) + (x / m) ^ 2 / (k * n / (s * M) * (2 * D / (f * k)))) = x / v + x ^ 2 / (m * v * xc) := by
  subst exc ev
  field_simp

end FluorineEtchingOfALanthanumDoped
